import Mathlib

/-!
# Chemical transport of a solid: van 't Hoff equation, diffusive flux and flux weight

A solid A is transported along a tube by the reaction i A(s) + k B(g) ⇌ j C(g), which occurs only at the end faces, at equilibrium. The gas is ideal and the state steady. The mole fraction of C is x, and w(x) = j(1 − x) + kx. With reaction rate Jr per unit area, the molar fluxes are j·Jr for C and −k·Jr for B. A small difference in ln K, with K the equilibrium constant, drives transport with weight f(x) = x(1 − x)/w(x)².

The temperature t is measured in units of a reference temperature, and rg is the gas constant. For a constant reaction heat capacity Cp, the standard reaction enthalpy and entropy are ΔH° = H0 + Cp(t − 1) and ΔS° = S0 + Cp·ln t, with H0 and S0 their values at t = 1.
-/

open Real

namespace ChemicalTransportOfASolidVan

/-- For positive t, H0, S0, Cp and rg, the derivative of ln K = −(ΔH° − t·ΔS°)/(rg·t) with respect to the temperature t is ΔH°/(rg·t²), where ΔH° = H0 + Cp(t − 1) and ΔS° = S0 + Cp·ln t. -/
theorem vant_hoff_equation_for_constant_heat_capacity (t H0 S0 Cp rg : ℝ) (ht : 0 < t) (hH0 : 0 < H0) (hS0 : 0 < S0) (hCp : 0 < Cp)
    (hrg : 0 < rg) :
    deriv (fun t ↦ (-(H0 + Cp * (t - 1) - t * (S0 + Cp * log t))) / (rg * t)) t = (H0 + Cp * (t - 1)) / (rg * t ^ 2) := by
  have hder : HasDerivAt (fun t ↦ (-(H0 + Cp * (t - 1) - t * (S0 + Cp * log t))) / (rg * t)) _ t :=
    (((((hasDerivAt_id' _).sub_const 1).const_mul Cp).const_add H0).fun_sub ((hasDerivAt_id' _).fun_mul ((((hasDerivAt_id' _).log (by positivity)).const_mul Cp).const_add S0))).fun_neg.fun_div ((hasDerivAt_id' _).const_mul rg) (by positivity)
  rw [hder.deriv]
  field_simp
  ring

/-- The flux j·Jr of C, minus the part x(j·Jr − k·Jr) carried by the net molar flow, equals Jr·w(x). -/
theorem diffusive_flux_eq_reaction_rate_mul_w (x j k Jr : ℝ) (hx : 0 < x) (hj : 0 < j) (hk : 0 < k) (hJr : 0 < Jr) :
    j * Jr - x * (j * Jr - k * Jr) = Jr * (j * (1 - x) + k * x) := by
  ring

/-- For positive x, j and k with w(x) ≠ 0, the difference between 1/(4jk) and the weight f(x) equals (j(1 − x) − kx)²/(4jk·w(x)²). -/
theorem flux_weight_gap_eq_square_quotient (x j k : ℝ) (hx : 0 < x) (hj : 0 < j) (hk : 0 < k) (hne : (j * (1 - x) + k * x) ^ 2 ≠ 0)
    (hne1 : 4 * j * k * (j * (1 - x) + k * x) ^ 2 ≠ 0) :
    1 / (4 * j * k) - x * (1 - x) / (j * (1 - x) + k * x) ^ 2 = (j * (1 - x) - k * x) ^ 2 / (4 * j * k * (j * (1 - x) + k * x) ^ 2) := by
  grind

end ChemicalTransportOfASolidVan
